import Mathlib

/-!
# Poisson's ratio of a cubic crystal along [100]

A rod of a cubic crystal has its axis along the cube edge [100] and carries a uniaxial stress along this axis, with no lateral stress. The crystal obeys Hooke's law with the elastic constants u = C₁₁ and v = C₁₂: the normal stress along a cube edge is u times the strain along that edge plus v times the sum of the strains along the other two edges. Poisson's ratio ν is minus the lateral strain divided by the axial strain. Setting the lateral stress to zero, with equal lateral strains, gives ν = v/(u + v), the form in which ν enters the theorems.
-/

open Real

namespace PoissonSRatioOfACubic

/-- For positive C₁₁ and C₁₂, Poisson's ratio lies above −1 by (C₁₁ + 2C₁₂)/(C₁₁ + C₁₂). -/
theorem one_add_poisson_ratio_eq (u v : ℝ) (hu : 0 < u) (hv : 0 < v) :
    1 + v / (u + v) = (u + 2 * v) / (u + v) := by
  field_simp
  ring

/-- For positive C₁₁ and C₁₂, the difference 1/2 − ν equals (C₁₁ − C₁₂)/(2(C₁₁ + C₁₂)). -/
theorem half_sub_poisson_ratio_eq (u v : ℝ) (hu : 0 < u) (hv : 0 < v) :
    1 / 2 - v / (u + v) = (u - v) / (2 * (u + v)) := by
  field_simp
  ring

/-- If C₁₂ equals C₁₁ and C₁₁ is positive, the formula for Poisson's ratio gives 1/2. -/
theorem poisson_ratio_eq_half_of_equal_constants (u : ℝ) (hu : 0 < u) :
    u / (u + u) = 1 / 2 := by
  field_simp
  ring

/-- If C₁₂ equals −C₁₁/2 and C₁₁ is positive, the formula for Poisson's ratio gives −1. -/
theorem poisson_ratio_eq_neg_one_of_c12_eq_neg_half_c11 (u : ℝ) (hu : 0 < u) (hne : u + (-u) / 2 ≠ 0) :
    (-u) / 2 / (u + (-u) / 2) = -1 := by
  field_simp
  ring

end PoissonSRatioOfACubic
